import Mathlib

/-!
# Rate equations for the emptying of an interface trap in depletion

An n-type capacitor, such as oxidised 4H-SiC, has interface traps that are independent and are each either empty or hold one electron. All traps start filled, and the gate is then stepped into depletion, so that no electrons are captured from the conduction band. Emission rates are independent of bias, and there is no light, tunnelling or capture of holes. A filled trap empties by emitting its electron to the conduction band. Where valence-band refilling is included, an empty trap refills by emitting a hole, which is drained away.

In the theorems, s1 is the time since the step, ra is the electron emission rate of a filled trap, and rb is the hole emission rate of an empty trap; all are positive. In the comments, f is the probability that the trap is filled and P = 1 − f the probability that it is empty.
-/

open Real

namespace RateEquationsForTheEmptyingOf

/-- The filling probability f = exp(−ra·s1) satisfies df/ds1 = −ra·f, the rate equation for a trap that emits its electron and is not refilled. -/
theorem exponential_occupancy_solves_emission_rate_equation (s1 ra : ℝ) (hs1 : 0 < s1) (hra : 0 < ra) :
    deriv (fun s1 ↦ exp ((-ra) * s1)) s1 = (-ra) * exp ((-ra) * s1) := by
  have hder : HasDerivAt (fun s1 ↦ exp ((-ra) * s1)) _ s1 :=
    ((hasDerivAt_id' _).const_mul (-ra)).exp
  rw [hder.deriv]
  ring

/-- The probability of being empty, P = ra/(ra + rb)·(1 − exp(−(ra + rb)·s1)), satisfies dP/ds1 = ra·(1 − P) − rb·P. This is the rate equation for a trap that empties by electron emission and refills by hole emission. -/
theorem empty_probability_solves_rate_equation_with_refilling (s1 ra rb : ℝ) (hs1 : 0 < s1) (hra : 0 < ra) (hrb : 0 < rb) :
    deriv (fun s1 ↦ ra / (ra + rb) * (1 - exp ((-(ra + rb)) * s1))) s1 = ra * (1 - ra / (ra + rb) * (1 - exp ((-(ra + rb)) * s1))) - rb * ra / (ra + rb) * (1 - exp ((-(ra + rb)) * s1)) := by
  have hder : HasDerivAt (fun s1 ↦ ra / (ra + rb) * (1 - exp ((-(ra + rb)) * s1))) _ s1 :=
    (((hasDerivAt_id' _).const_mul (-(ra + rb))).exp.const_sub 1).const_mul (ra / (ra + rb))
  rw [hder.deriv]
  field_simp
  ring

end RateEquationsForTheEmptyingOf
